import Mathlib

/-!
# The percentile capability index of a lognormal process

A process characteristic, such as a contact resistance, is modelled as lognormal: X = Ms·exp(gs·Z), where Z is standard normal, Ms > 0 is the median and gs > 0 is the standard deviation of ln(X/Ms). An upper specification limit U lies above the median. The log-scale index is k = ln(U/Ms)/(3·gs), so U = Ms·exp(3·gs·k). The quantile at Z = 3 is x_q = Ms·exp(3·gs), and the upper percentile capability index is Cs = (U − Ms)/(x_q − Ms). With a = 3·gs, the log-scale index is recovered from the percentile index as k = h(a)/a, where h(a) = ln[1 + Cs·(exp(a) − 1)]. The derivative of h is taken with respect to a at fixed Cs. In the theorems, log is the natural logarithm.
-/

open Real

namespace ThePercentileCapabilityIndexOfA

/-- With the limit Ms·exp(3·gs·k) and the quantile Ms·exp(3·gs), the median Ms cancels from the percentile index, which equals (exp(3·gs·k) − 1)/(exp(3·gs) − 1). -/
theorem median_cancels_in_percentile_index (k gs Ms : ℝ) (hk : 0 < k) (hgs : 0 < gs) (hMs : 0 < Ms)
    (hne : Ms * exp (3 * gs) - Ms ≠ 0) (hne1 : exp (3 * gs) - 1 ≠ 0) :
    (Ms * exp (3 * gs * k) - Ms) / (Ms * exp (3 * gs) - Ms) = (exp (3 * gs * k) - 1) / (exp (3 * gs) - 1) := by
  field_simp

/-- At a fixed percentile index Cs > 0 and for a > 0, the derivative with respect to a of h(a) = ln[1 + Cs·(exp(a) − 1)], the logarithm of the ratio of limit to median, is Cs·exp(a)/[1 + Cs·(exp(a) − 1)]. -/
theorem deriv_log_limit_to_median_ratio_at_fixed_percentile_index (a Cs : ℝ) (ha : 0 < a) (hCs : 0 < Cs) (hne : 1 + Cs * (exp a - 1) ≠ 0) :
    deriv (fun a ↦ log (1 + Cs * (exp a - 1))) a = Cs * exp a / (1 + Cs * (exp a - 1)) := by
  have hder : HasDerivAt (fun a ↦ log (1 + Cs * (exp a - 1))) _ a :=
    ((((hasDerivAt_id' _).exp.sub_const 1).const_mul Cs).const_add 1).log hne
  rw [hder.deriv]
  ring

end ThePercentileCapabilityIndexOfA
